import Mathlib

/-!
# Sensitivity of an extrapolated Curie line to its two temperature readings

A series of crystals derived from SrTiO₃ is paraelectric without substitution and becomes ferroelectric as the substituted fraction grows. In the model used here, the square of the Curie temperature is linear in this fraction. Two samples with substituted fractions a1 and a2 have the Curie temperatures t1 and t2, and these readings fix the line. Extrapolated to zero fraction, the line takes the value −Θ², with Θ² = (a1·t2² − a2·t1²)/(a2 − a1). The fractions and temperatures are positive, and the two fractions differ. The derivatives of Θ² with respect to t1 and t2 are the coefficients with which small errors of the two temperatures enter Θ² to first order.
-/

open Real

namespace SensitivityOfAnExtrapolatedCurieLine

/-- The derivative of Θ² with respect to the first Curie temperature t1, with t2 and both fractions held fixed, is −2·a2·t1/(a2 − a1). -/
theorem deriv_theta_sq_wrt_first_curie_temp (a1 a2 t1 t2 : ℝ) (ha1 : 0 < a1) (ha2 : 0 < a2) (ht1 : 0 < t1) (ht2 : 0 < t2)
    (hne : a2 - a1 ≠ 0) :
    deriv (fun t1 ↦ (a1 * t2 ^ 2 - a2 * t1 ^ 2) / (a2 - a1)) t1 = (-2) * a2 * t1 / (a2 - a1) := by
  have hder : HasDerivAt (fun t1 ↦ (a1 * t2 ^ 2 - a2 * t1 ^ 2) / (a2 - a1)) _ t1 :=
    ((((hasDerivAt_id' _).fun_pow 2).const_mul a2).const_sub (a1 * t2 ^ 2)).div_const (a2 - a1)
  rw [hder.deriv]
  ring

/-- The derivative of Θ² with respect to the second Curie temperature t2, with t1 and both fractions held fixed, is 2·a1·t2/(a2 − a1). -/
theorem deriv_theta_sq_wrt_second_curie_temp (a1 a2 t1 t2 : ℝ) (ha1 : 0 < a1) (ha2 : 0 < a2) (ht1 : 0 < t1) (ht2 : 0 < t2)
    (hne : a2 - a1 ≠ 0) :
    deriv (fun t2 ↦ (a1 * t2 ^ 2 - a2 * t1 ^ 2) / (a2 - a1)) t2 = 2 * a1 * t2 / (a2 - a1) := by
  have hder : HasDerivAt (fun t2 ↦ (a1 * t2 ^ 2 - a2 * t1 ^ 2) / (a2 - a1)) _ t2 :=
    ((((hasDerivAt_id' _).fun_pow 2).const_mul a1).sub_const (a2 * t1 ^ 2)).div_const (a2 - a1)
  rw [hder.deriv]
  ring

end SensitivityOfAnExtrapolatedCurieLine
